import Mathlib

/-!
# Field laws for capacitor lifetime, matched at the stress field

A capacitor fails in a constant field at a breaking rate k, and its median lifetime is inversely proportional to k. Field laws for k are postulated and matched at the stress field es in lifetime and in slope. The slope g is the derivative of ln k with respect to the field at es, equal to minus that of the log lifetime. The variable x is the field, and u is the field divided by es.

The reduced log lifetime is ln(lifetime / lifetime at es) / (g·es). It is 1 − u for the E law (ln k linear in the field), 2(1 − √u) for the root-E law (linear in the root of the field) and 1/u − 1 for the 1/E law (linear in the inverse field). In the power law, k is proportional to a power of the field.
-/

open Real

namespace FieldLawsForCapacitorLifetimeMatched

/-- For the root-E law with coefficient 2·g·√es, the field-dependent part of ln k has slope g at the stress field. -/
theorem root_field_law_slope_at_stress (es g : ℝ) (hes : 0 < es) (hg : 0 < g) :
    deriv (fun x ↦ 2 * g * √es * √x) es = g := by
  have hder : HasDerivAt (fun x ↦ 2 * g * √es * √x) _ es :=
    ((hasDerivAt_id' _).sqrt (by positivity)).const_mul (2 * g * √es)
  rw [hder.deriv]
  field_simp

/-- For the power law with exponent g·es, the field-dependent part of ln k has slope g at the stress field. -/
theorem power_law_slope_at_stress (es g : ℝ) (hes : 0 < es) (hg : 0 < g) :
    deriv (fun x ↦ g * es * log (x / es)) es = g := by
  have hder : HasDerivAt (fun x ↦ g * es * log (x / es)) _ es :=
    (((hasDerivAt_id' _).div_const es).log (by positivity)).const_mul (g * es)
  rw [hder.deriv]
  field_simp

/-- For the 1/E law with ln k = −g·es²/x up to a constant, the slope of ln k at the stress field is g. -/
theorem inverse_field_law_slope_at_stress (es g : ℝ) (hes : 0 < es) (hg : 0 < g) :
    deriv (fun x ↦ (-g) * es ^ 2 / x) es = g := by
  have hder : HasDerivAt (fun x ↦ (-g) * es ^ 2 / x) _ es :=
    (hasDerivAt_const _ ((-g) * es ^ 2)).fun_div (hasDerivAt_id' _) (by positivity)
  rw [hder.deriv]
  field_simp
  ring

/-- The reduced log lifetime of the root-E law exceeds that of the E law by the square (1 − √u)². -/
theorem root_field_minus_linear_field_log_lifetime (u : ℝ) (hu : 0 < u) :
    2 * (1 - √u) - (1 - u) = (1 - √u) ^ 2 := by
  grind

/-- The reduced log lifetimes of the 1/E law and the E law differ by (1 − u)²/u. -/
theorem inverse_field_minus_linear_field_log_lifetime (u : ℝ) (hu : 0 < u) :
    1 / u - 1 - (1 - u) = (1 - u) ^ 2 / u := by
  field_simp

/-- Away from the stress field, the reduced log lifetime of the root-E law divided by that of the E law is 2/(1 + √u). -/
theorem root_field_to_linear_field_log_lifetime_ratio (u : ℝ) (hu : 0 < u) (hne : 1 - u ≠ 0) :
    2 * (1 - √u) / (1 - u) = 2 / (1 + √u) := by
  grind

end FieldLawsForCapacitorLifetimeMatched
